import Mathlib

/-!
# Algebraic steps for the skewed tail of an SRAM margin loss

An SRAM cell fails when its loss, linear in the independent work functions of metal-gate grains, reaches the mean margin. Z is the zero-mean loss and b the mean margin, both divided by the loss's standard deviation. Reweighting by exp(tZ − K(t)), with tilt t and cumulant generating function K, gives the tail exponent t·b − K(t) where K′(t) = b.

For one gate of N equal grains with two orientations, ps is the probability of the loss-raising orientation, q = 1 − ps, and Z takes lattice values z with spacing hs = 1/√(N·ps·q). Successive binomial probabilities have the ratio (1 − ps·hs·z)/(1 + q·hs·z + q·hs²). Z has skewness g = (1 − 2·ps)·hs and fourth cumulant κ = (1 − 6·ps·q)·hs². In the logarithm of the failure probability over its Gaussian value, b⁴ has the coefficient (κ − 3g²)/24. These expressions are taken as given.
-/

open Real

namespace AlgebraicStepsForTheSkewedTail

/-- The Gaussian part t·b − t²/2 of the tail exponent equals b²/2 minus half the squared difference between the tilt t and the standardized margin b. -/
theorem gaussian_tail_exponent_complete_square (b t : ℝ) :
    t * b - t ^ 2 / 2 = b ^ 2 / 2 - (t - b) ^ 2 / 2 := by
  ring

/-- The numerator 1 − ps·hs·z of the ratio of successive binomial probabilities, multiplied by 1 + hs·z, equals 1 + q·hs·z − ps·hs²·z², where q = 1 − ps. -/
theorem successive_ratio_numerator_product_expansion (z hs ps : ℝ) (hhs : 0 < hs) (hps : 0 < ps) :
    (1 - ps * hs * z) * (1 + hs * z) = 1 + (1 - ps) * hs * z - ps * hs ^ 2 * z ^ 2 := by
  ring

/-- With the fourth cumulant κ and skewness g of a two-orientation gate inserted, the quartic coefficient (κ − 3g²)/24 equals −(1 − 3·ps·q)·hs²/12, where q = 1 − ps. -/
theorem quartic_coefficient_for_two_orientations (hs ps : ℝ) (hhs : 0 < hs) (hps : 0 < ps) :
    ((1 - 6 * ps * (1 - ps)) * hs ^ 2 - 3 * ((1 - 2 * ps) * hs) ^ 2) / 24 = (-(1 - 3 * ps * (1 - ps))) * hs ^ 2 / 12 := by
  ring

end AlgebraicStepsForTheSkewedTail
